import Mathlib

/-!
# TR-BDF2 time stepping: stage coefficients, error constant and a diode turn-off model

A TR-BDF2 step of length Δt for y′ = f(t,y) has a trapezoidal stage to tₙ + gΔt (0<g<1), y_γ = yₙ + aΔt(fₙ + f_γ), and a BDF2 stage, yₙ₊₁ = al·y_γ + be·yₙ + bΔt·fₙ₊₁. For smooth f and an exact starting value, exact minus computed value after one step is −Kerr·Δt³y‴ to leading order. For y′ = λy the step multiplies y by R(z) = (1+(1−a−b)z)/((1−az)(1−bz)), with z = λΔt; on the imaginary axis z = iw with w real.

A p-i-n diode during turn-off has positive stored charge Q with Q′ = I_F − kt − Q/τ and Q(0) = I_Fτ, for initial forward current I_F, ramp rate k and lifetime τ. Here x = t/τ, r = I_F/(kτ) and qexact = Q/(kτ²).
-/

open Real

namespace TrBdfTimeSteppingStageCoefficients

/-- The BDF2 weights al and be add up to 1, which is the condition for the stage to be exact for constant solutions. -/
theorem bdf2_coefficients_exact_for_constants (g al be : ℝ) (hg : 0 < g) (hne : g * (2 - g) ≠ 0) (eal : al = 1 / (g * (2 - g)))
    (ebe : be = (-(1 - g) ^ 2) / (g * (2 - g))) :
    al + be = 1 := by
  subst ebe eal
  grind

/-- The BDF2 coefficients satisfy al·g + b = 1, the condition for the stage to be exact for y = t on a step from 0 to 1. -/
theorem bdf2_coefficients_exact_for_linear (g al b : ℝ) (hg : 0 < g) (hne : g * (2 - g) ≠ 0) (hne1 : 2 - g ≠ 0)
    (eal : al = 1 / (g * (2 - g))) (eb : b = (1 - g) / (2 - g)) :
    al * g + b = 1 := by
  subst eb eal
  field_simp
  ring

/-- The BDF2 coefficients satisfy al·g² + 2b = 1, the condition for the stage to be exact for y = t² on a step from 0 to 1. -/
theorem bdf2_coefficients_exact_for_quadratic (g al b : ℝ) (hg : 0 < g) (hne : g * (2 - g) ≠ 0) (hne1 : 2 - g ≠ 0)
    (eal : al = 1 / (g * (2 - g))) (eb : b = (1 - g) / (2 - g)) :
    al * g ^ 2 + 2 * b = 1 := by
  subst eb eal
  field_simp
  ring

/-- For y = t³/6 on a step from 0 to 1, the exact value minus the value of the BDF2 formula is −(1−g)²/(6(2−g)). -/
theorem bdf2_cubic_defect (g al b : ℝ) (hg : 0 < g) (hne : g * (2 - g) ≠ 0) (hne1 : 2 - g ≠ 0)
    (hne2 : 6 * (2 - g) ≠ 0) (eal : al = 1 / (g * (2 - g))) (eb : b = (1 - g) / (2 - g)) :
    1 / 6 - al * g ^ 3 / 6 - b / 2 = (-(1 - g) ^ 2) / (6 * (2 - g)) := by
  subst eb eal
  field_simp
  ring

/-- The trapezoidal error coefficient −g³/12, weighted by al, and the BDF2 defect coefficient −(1−g)²/(6(2−g)) add up to −Kerr. -/
theorem stage_error_coefficients_sum_to_neg_error_constant (g Kerr al : ℝ) (hg : 0 < g) (hne : 12 * (2 - g) ≠ 0) (hne1 : g * (2 - g) ≠ 0)
    (hne2 : 6 * (2 - g) ≠ 0) (eKerr : Kerr = (3 * g ^ 2 - 4 * g + 2) / (12 * (2 - g)))
    (eal : al = 1 / (g * (2 - g))) :
    (-al) * g ^ 3 / 12 - (1 - g) ^ 2 / (6 * (2 - g)) = -Kerr := by
  subst eal eKerr
  field_simp
  ring

/-- The stage coefficients a and b satisfy (1−a)(1−b) = 1/2, independently of g. -/
theorem one_sub_stage_coefficients_mul_eq_half (g a b : ℝ) (hg : 0 < g) (hne : 2 - g ≠ 0) (ea : a = g / 2) (eb : b = (1 - g) / (2 - g)) :
    (1 - a) * (1 - b) = 1 / 2 := by
  subst eb ea
  field_simp
  ring

/-- The error constant Kerr equals 1/3 minus half the sum of the stage coefficients a and b. -/
theorem error_constant_from_sum_of_stage_coefficients (g Kerr a b : ℝ) (hg : 0 < g) (hne : 12 * (2 - g) ≠ 0) (hne1 : 2 - g ≠ 0)
    (eKerr : Kerr = (3 * g ^ 2 - 4 * g + 2) / (12 * (2 - g))) (ea : a = g / 2)
    (eb : b = (1 - g) / (2 - g)) :
    1 / 3 - (a + b) / 2 = Kerr := by
  subst eb ea eKerr
  field_simp
  ring

/-- At z = iw, the squared modulus of the denominator of R minus that of its numerator is (ab)²w⁴. -/
theorem imaginary_axis_modulus_sq_difference (g w a b : ℝ) (hg : 0 < g) (hne : 2 - g ≠ 0) (ea : a = g / 2)
    (eb : b = (1 - g) / (2 - g)) :
    (1 - a * b * w ^ 2) ^ 2 + (a + b) ^ 2 * w ^ 2 - 1 - (1 - a - b) ^ 2 * w ^ 2 = (a * b) ^ 2 * w ^ 4 := by
  subst eb ea
  field_simp
  ring

/-- The scaled stored charge r − x + 1 − e⁻ˣ satisfies the scaled charge-control equation: its derivative with respect to x is r − x − qexact. -/
theorem scaled_diode_charge_satisfies_rate_equation (x r qexact : ℝ) (hx : 0 < x) (hr : 0 < r) (eqexact : qexact = r - x + 1 - exp (-x)) :
    deriv (fun x ↦ r - x + 1 - exp (-x)) x = r - x - qexact := by
  subst eqexact
  have hder : HasDerivAt (fun x ↦ r - x + 1 - exp (-x)) _ x :=
    (((hasDerivAt_id' _).const_sub r).add_const 1).fun_sub (hasDerivAt_id' _).fun_neg.exp
  rw [hder.deriv]
  ring

end TrBdfTimeSteppingStageCoefficients
